import Mathlib

/-!
# Scalar and spin-dependent amplitudes for light scattering off a fine-structure doublet

An atom with one valence electron and no nuclear spin scatters laser light of angular frequency ω from its ²S₁/₂ ground level through the levels ²P₁/₂ and ²P₃/₂, with transition frequencies ω₁ and ω₂. The detunings ω − ω₁ and ω − ω₂ are called d1 and d2, or D1 and D2. The fine-structure splitting is wf = ω₂ − ω₁ and the weighted mean detuning is Dl = (2·d1 + d2)/3, so d1 = Dl + wf/3 and d2 = Dl − 2·wf/3.

In second-order perturbation theory and the rotating-wave approximation, far from both resonances, scattering is governed by Π₁/d1 + Π₂/d2 = a − b L·σ. Here Π₁, Π₂ project on the two P levels, L is the orbital angular momentum in units of ħ, and σ denotes the Pauli matrices. The scalar amplitude a (ad, aa) and spin-dependent amplitude b (bd, bb) are taken as a = (1/d1 + 2/d2)/3 and b = (1/d1 − 1/d2)/3.
-/

open Real

namespace ScalarAndSpinDependentAmplitudesFor

/-- For positive mean detuning, positive fine-structure splitting and nonzero detunings from both lines, the scalar amplitude equals the mean detuning divided by the product of the two detunings. -/
theorem scalar_amplitude_eq_mean_detuning_div_detuning_product (Dl wf d1 d2 ad : ℝ) (hDl : 0 < Dl) (hwf : 0 < wf) (hne : d2 ≠ 0) (hne1 : d1 * d2 ≠ 0)
    (ed1 : d1 = Dl + wf / 3) (ed2 : d2 = Dl - 2 * wf / 3) (ead : ad = (1 / d1 + 2 / d2) / 3) :
    ad = Dl / (d1 * d2) := by
  subst ead ed2 ed1
  grind

/-- For positive mean detuning, positive fine-structure splitting and nonzero detunings from both lines, the spin-dependent amplitude equals minus the splitting divided by three times the product of the two detunings. -/
theorem spin_amplitude_eq_neg_splitting_div_three_detuning_product (Dl wf d1 d2 bd : ℝ) (hDl : 0 < Dl) (hwf : 0 < wf) (hne : d2 ≠ 0)
    (hne1 : 3 * d1 * d2 ≠ 0) (ed1 : d1 = Dl + wf / 3) (ed2 : d2 = Dl - 2 * wf / 3)
    (ebd : bd = (1 / d1 - 1 / d2) / 3) :
    bd = (-wf) / (3 * d1 * d2) := by
  subst ebd ed2 ed1
  grind

/-- For positive detunings from both lines, the squared scalar amplitude plus twice the squared spin-dependent amplitude equals (1/D1² + 2/D2²)/3, with no cross term between the two P levels. -/
theorem cross_terms_cancel_in_squared_amplitude_sum (D1 D2 aa bb : ℝ) (hD1 : 0 < D1) (hD2 : 0 < D2) (eaa : aa = (1 / D1 + 2 / D2) / 3)
    (ebb : bb = (1 / D1 - 1 / D2) / 3) :
    aa ^ 2 + 2 * bb ^ 2 = (1 / D1 ^ 2 + 2 / D2 ^ 2) / 3 := by
  subst ebb eaa
  ring

end ScalarAndSpinDependentAmplitudesFor
